import Mathlib

/-!
# Common wafer offset for two pitches in split-pole dipole exposure

Two mirror-symmetric poles of an EUV dipole are exposed one after the other with equal dose, and the wafer is moved in between. The doses add, and each pitch gives sinusoidal fringes. The pitches (full periods on the wafer) are pa and pb. One pole's fringes are shifted by the phases fa and fb towards positive position, the mirror pole's by the same phases the other way. The offset y is the wafer position during the first pole's exposure minus that during the mirror pole's. The positive weights wa and wb belong to the contrast losses relative to single-pole contrast. Their weighted sum in the small-angle approximation is lossq = (wa (fa − πy/pa)² + wb (fb − πy/pb)²)/2. The common offset is dsym = (wa fa/pa + wb fb/pb)/(π (wa/pa² + wb/pb²)).
-/

open Real

namespace CommonWaferOffsetForTwoPitches

/-- The derivative of the small-angle weighted contrast loss with respect to the wafer offset is zero at the common offset dsym. -/
theorem weighted_contrast_loss_stationary_at_common_offset (pa pb fa fb wa wb dsym : ℝ) (hpa : 0 < pa) (hpb : 0 < pb) (hfa : 0 < fa) (hfb : 0 < fb)
    (hwa : 0 < wa) (hwb : 0 < wb)
    (edsym : dsym = (wa * fa / pa + wb * fb / pb) / (π * (wa / pa ^ 2 + wb / pb ^ 2))) :
    deriv (fun y ↦ (wa * (fa - π * y / pa) ^ 2 + wb * (fb - π * y / pb) ^ 2) / 2) dsym = 0 := by
  subst edsym
  have hder : HasDerivAt (fun y ↦ (wa * (fa - π * y / pa) ^ 2 + wb * (fb - π * y / pb) ^ 2) / 2) _ ((wa * fa / pa + wb * fb / pb) / (π * (wa / pa ^ 2 + wb / pb ^ 2))) :=
    (((((((hasDerivAt_id' _).const_mul π).div_const pa).const_sub fa).fun_pow 2).const_mul wa).fun_add ((((((hasDerivAt_id' _).const_mul π).div_const pb).const_sub fb).fun_pow 2).const_mul wb)).div_const 2
  rw [hder.deriv]
  field_simp
  ring

/-- The small-angle weighted contrast loss is the sum of two parts. One is set by how far the pitches' own best offsets, pa fa/π and pb fb/π, lie from dsym, and the other is proportional to the square of y − dsym. -/
theorem weighted_contrast_loss_eq_spread_add_sq_deviation (pa pb fa fb wa wb y dsym lossq : ℝ) (hpa : 0 < pa) (hpb : 0 < pb) (hfa : 0 < fa)
    (hfb : 0 < fb) (hwa : 0 < wa) (hwb : 0 < wb) (hy : 0 < y)
    (edsym : dsym = (wa * fa / pa + wb * fb / pb) / (π * (wa / pa ^ 2 + wb / pb ^ 2)))
    (elossq : lossq = (wa * (fa - π * y / pa) ^ 2 + wb * (fb - π * y / pb) ^ 2) / 2) :
    lossq = π ^ 2 / 2 * (wa / pa ^ 2 * (pa * fa / π - dsym) ^ 2 + wb / pb ^ 2 * (pb * fb / π - dsym) ^ 2 + (y - dsym) ^ 2 * (wa / pa ^ 2 + wb / pb ^ 2)) := by
  subst elossq edsym
  field_simp
  ring

end CommonWaferOffsetForTwoPitches
